import Mathlib

/-!
# Phonon heat flow between two contacts: two fluxes and Fourier's law

Phonons carry a steady heat flow through a conductor of length Ls, from a left contact at temperature TL (x = 0) to a right contact at TR (x = Ls). The contacts absorb all arriving phonons and emit isotropically. Scattering conserves energy and turns a fraction dx/lam of either directional flux into the other on a path dx; lam is the constant backscattering length.

Cs is the constant heat capacity per unit length, area or volume, and vp the mean forward velocity of an isotropic forward half of the phonons. Js is the net heat flux towards +x, ds the temperature jump at each contact, and Tx the temperature at position x. Fp and Fm are the magnitudes of the energy fluxes towards +x and −x, counted from equilibrium at the reference temperature T0. In the theorems these quantities are often written out in full.
-/

open Real

namespace PhononHeatFlowBetweenTwoContacts

/-- For the linear temperature profile with contact jumps, the heat flux Js equals minus the conductivity Cs·vp·lam/2 times the temperature gradient. -/
theorem linear_profile_satisfies_fourier_law (x Ls lam Cs vp TL TR Js : ℝ) (hx : 0 < x) (hLs : 0 < Ls) (hlam : 0 < lam) (hCs : 0 < Cs)
    (hvp : 0 < vp) (hTL : 0 < TL) (hTR : 0 < TR)
    (eJs : Js = Cs * vp / 2 * lam / (lam + Ls) * (TL - TR)) :
    (-(Cs * vp * lam / 2)) * deriv (fun x ↦ TL - (TL - TR) / (2 * (1 + Ls / lam)) - (TL - TR - 2 * ((TL - TR) / (2 * (1 + Ls / lam)))) * x / Ls) x = Js := by
  subst eJs
  have hder : HasDerivAt (fun x ↦ TL - (TL - TR) / (2 * (1 + Ls / lam)) - (TL - TR - 2 * ((TL - TR) / (2 * (1 + Ls / lam)))) * x / Ls) _ x :=
    (((hasDerivAt_id' _).const_mul (TL - TR - 2 * ((TL - TR) / (2 * (1 + Ls / lam))))).div_const Ls).const_sub (TL - (TL - TR) / (2 * (1 + Ls / lam)))
  rw [hder.deriv]
  field_simp
  ring

/-- The forward flux obtained from the temperature profile and the net flux has the derivative −(Fp − Fm)/lam with respect to x. -/
theorem forward_flux_satisfies_flux_equation (x Ls lam Cs vp TL TR T0 Js ds Tx Fm Fp : ℝ) (hx : 0 < x) (hLs : 0 < Ls) (hlam : 0 < lam)
    (hCs : 0 < Cs) (hvp : 0 < vp) (hTL : 0 < TL) (hTR : 0 < TR) (hT0 : 0 < T0)
    (eJs : Js = Cs * vp / 2 * lam / (lam + Ls) * (TL - TR))
    (eds : ds = (TL - TR) / (2 * (1 + Ls / lam)))
    (eTx : Tx = TL - ds - (TL - TR - 2 * ds) * x / Ls)
    (eFm : Fm = (Cs * vp * (Tx - T0) - Js) / 2) (eFp : Fp = (Cs * vp * (Tx - T0) + Js) / 2) :
    deriv (fun x ↦ (Cs * vp * (TL - (TL - TR) / (2 * (1 + Ls / lam)) - (TL - TR - 2 * ((TL - TR) / (2 * (1 + Ls / lam)))) * x / Ls - T0) + Cs * vp / 2 * lam / (lam + Ls) * (TL - TR)) / 2) x = (-(Fp - Fm)) / lam := by
  subst eFp eFm eTx eds eJs
  have hder : HasDerivAt (fun x ↦ (Cs * vp * (TL - (TL - TR) / (2 * (1 + Ls / lam)) - (TL - TR - 2 * ((TL - TR) / (2 * (1 + Ls / lam)))) * x / Ls - T0) + Cs * vp / 2 * lam / (lam + Ls) * (TL - TR)) / 2) _ x :=
    (((((((hasDerivAt_id' _).const_mul (TL - TR - 2 * ((TL - TR) / (2 * (1 + Ls / lam))))).div_const Ls).const_sub (TL - (TL - TR) / (2 * (1 + Ls / lam)))).sub_const T0).const_mul (Cs * vp)).add_const (Cs * vp / 2 * lam / (lam + Ls) * (TL - TR))).div_const 2
  rw [hder.deriv]
  field_simp
  ring

/-- The backward flux obtained from the temperature profile and the net flux has the derivative −(Fp − Fm)/lam with respect to x. -/
theorem backward_flux_satisfies_flux_equation (x Ls lam Cs vp TL TR T0 Js ds Tx Fm Fp : ℝ) (hx : 0 < x) (hLs : 0 < Ls) (hlam : 0 < lam)
    (hCs : 0 < Cs) (hvp : 0 < vp) (hTL : 0 < TL) (hTR : 0 < TR) (hT0 : 0 < T0)
    (eJs : Js = Cs * vp / 2 * lam / (lam + Ls) * (TL - TR))
    (eds : ds = (TL - TR) / (2 * (1 + Ls / lam)))
    (eTx : Tx = TL - ds - (TL - TR - 2 * ds) * x / Ls)
    (eFm : Fm = (Cs * vp * (Tx - T0) - Js) / 2) (eFp : Fp = (Cs * vp * (Tx - T0) + Js) / 2) :
    deriv (fun x ↦ (Cs * vp * (TL - (TL - TR) / (2 * (1 + Ls / lam)) - (TL - TR - 2 * ((TL - TR) / (2 * (1 + Ls / lam)))) * x / Ls - T0) - Cs * vp / 2 * lam / (lam + Ls) * (TL - TR)) / 2) x = (-(Fp - Fm)) / lam := by
  subst eFp eFm eTx eds eJs
  have hder : HasDerivAt (fun x ↦ (Cs * vp * (TL - (TL - TR) / (2 * (1 + Ls / lam)) - (TL - TR - 2 * ((TL - TR) / (2 * (1 + Ls / lam)))) * x / Ls - T0) - Cs * vp / 2 * lam / (lam + Ls) * (TL - TR)) / 2) _ x :=
    (((((((hasDerivAt_id' _).const_mul (TL - TR - 2 * ((TL - TR) / (2 * (1 + Ls / lam))))).div_const Ls).const_sub (TL - (TL - TR) / (2 * (1 + Ls / lam)))).sub_const T0).const_mul (Cs * vp)).sub_const (Cs * vp / 2 * lam / (lam + Ls) * (TL - TR))).div_const 2
  rw [hder.deriv]
  field_simp
  ring

/-- At x = 0 the forward flux equals Cs·vp·(TL − T0)/2, the flux emitted by the left contact. -/
theorem forward_flux_at_left_contact (Ls lam Cs vp TL TR T0 : ℝ) (hLs : 0 < Ls) (hlam : 0 < lam) (hCs : 0 < Cs) (hvp : 0 < vp)
    (hTL : 0 < TL) (hTR : 0 < TR) (hT0 : 0 < T0) :
    (Cs * vp * (TL - (TL - TR) / (2 * (1 + Ls / lam)) - (TL - TR - 2 * ((TL - TR) / (2 * (1 + Ls / lam)))) * 0 / Ls - T0) + Cs * vp / 2 * lam / (lam + Ls) * (TL - TR)) / 2 = Cs * vp * (TL - T0) / 2 := by
  field_simp
  ring

/-- At x = Ls the backward flux equals Cs·vp·(TR − T0)/2, the flux emitted by the right contact. -/
theorem backward_flux_at_right_contact (Ls lam Cs vp TL TR T0 : ℝ) (hLs : 0 < Ls) (hlam : 0 < lam) (hCs : 0 < Cs) (hvp : 0 < vp)
    (hTL : 0 < TL) (hTR : 0 < TR) (hT0 : 0 < T0) :
    (Cs * vp * (TL - (TL - TR) / (2 * (1 + Ls / lam)) - (TL - TR - 2 * ((TL - TR) / (2 * (1 + Ls / lam)))) * Ls / Ls - T0) - Cs * vp / 2 * lam / (lam + Ls) * (TL - TR)) / 2 = Cs * vp * (TR - T0) / 2 := by
  field_simp
  ring

end PhononHeatFlowBetweenTwoContacts
